import Mathlib

/-!
# Generalised oscillator strengths for 1s → 2s and 1s → 2p in a one-electron atom

A fast electron excites a one-electron atom of nuclear charge Z from 1s to the level n = 2. The atom is non-relativistic with a fixed point nucleus, and the projectile is treated in the first Born approximation with plane waves. The atom receives the momentum ħq, and Q = q a₀/Z is the scaled size of this momentum transfer, with a₀ the Bohr radius. F2s is the matrix element of exp(i𝐪·𝐫) between 1s and 2s. F2p is the modulus of the matrix element between 1s and the 2p orbital with magnetic quantum number 0 along 𝐪. f2s and f2p are the generalised oscillator strengths of the two transitions, f2p being summed over the magnetic sublevels. The closed forms of F2s, F2p, f2s and f2p enter as hypotheses.
-/

open Real

namespace GeneralisedOscillatorStrengthsForSS

/-- For Q > 0, the square of the 1s → 2s matrix element times 3/(4Q²) equals the generalised oscillator strength 24Q²/(Q² + 9/4)⁶. -/
theorem strength_2s_from_matrix_element (Q F2s f2s : ℝ) (hQ : 0 < Q) (eF2s : F2s = 4 * √2 * Q ^ 2 / (Q ^ 2 + 9 / 4) ^ 3)
    (ef2s : f2s = 24 * Q ^ 2 / (Q ^ 2 + 9 / 4) ^ 6) :
    3 * F2s ^ 2 / (4 * Q ^ 2) = f2s := by
  subst ef2s eF2s
  field_simp
  rw [Real.sq_sqrt (by positivity)]
  ring

/-- For Q > 0, the squared modulus of the 1s → 2p matrix element times 3/(4Q²) equals the generalised oscillator strength 54/(Q² + 9/4)⁶. -/
theorem strength_2p_from_matrix_element (Q F2p f2p : ℝ) (hQ : 0 < Q) (eF2p : F2p = 6 * √2 * Q / (Q ^ 2 + 9 / 4) ^ 3)
    (ef2p : f2p = 54 / (Q ^ 2 + 9 / 4) ^ 6) :
    3 * F2p ^ 2 / (4 * Q ^ 2) = f2p := by
  subst ef2p eF2p
  field_simp
  rw [Real.sq_sqrt (by positivity)]
  ring

/-- For Q > 0, the ratio of the 1s → 2s strength to the 1s → 2p strength is 4Q²/9. -/
theorem ratio_of_2s_to_2p_strength (Q f2p f2s : ℝ) (hQ : 0 < Q) (ef2p : f2p = 54 / (Q ^ 2 + 9 / 4) ^ 6)
    (ef2s : f2s = 24 * Q ^ 2 / (Q ^ 2 + 9 / 4) ^ 6) :
    f2s / f2p = 4 * Q ^ 2 / 9 := by
  subst ef2s ef2p
  field_simp
  ring

/-- For Q > 0, the strengths of 1s → 2s and 1s → 2p add up to 24/(Q² + 9/4)⁵. -/
theorem total_strength_of_2s_and_2p (Q f2p f2s : ℝ) (hQ : 0 < Q) (ef2p : f2p = 54 / (Q ^ 2 + 9 / 4) ^ 6)
    (ef2s : f2s = 24 * Q ^ 2 / (Q ^ 2 + 9 / 4) ^ 6) :
    f2s + f2p = 24 / (Q ^ 2 + 9 / 4) ^ 5 := by
  subst ef2s ef2p
  field_simp
  ring

end GeneralisedOscillatorStrengthsForSS
